import Mathlib

/-!
# Band-to-band tunnelling and the doping ceiling of a DRAM node junction

A DRAM node of constant capacitance C leaks by band-to-band tunnelling through an abrupt, one-sided, reverse-biased junction of area A, permittivity ε and body acceptor density N. The depletion approximation holds, and the built-in voltage is fixed. The current density is J₀·exp(−s), with tunnelling exponent s = B/Fₘ, peak field Fₘ and positive constants J₀ and B. With k = εB²/(2q), where q is the elementary charge, the potential drop across the junction is k/(N·s²). U denotes this drop just after writing, including back bias and built-in voltage.

The stored level may fall by ΔV. A retention target ta is assigned the allowed current density CΔV/(A·ta), and tz = CΔV/(A·J₀) is the time in which J₀ would use up the margin. For ta > tz, the current limit gives the doping ceiling N_max = k/(U·[ln(ta/tz)]²). In the theorems, log is the natural logarithm.
-/

open Real

namespace BandToBandTunnellingAndThe

/-- For positive N, s and k, the derivative of the potential drop k/(N·s²) with respect to the tunnelling exponent s, at fixed doping N, is −2k/(N·s³). -/
theorem deriv_potential_drop_wrt_tunnelling_exponent (N s k : ℝ) (hN : 0 < N) (hs : 0 < s) (hk : 0 < k) :
    deriv (fun s ↦ k / (N * s ^ 2)) s = (-2) * k / (N * s ^ 3) := by
  have hder : HasDerivAt (fun s ↦ k / (N * s ^ 2)) _ s :=
    (hasDerivAt_const _ k).fun_div (((hasDerivAt_id' _).fun_pow 2).const_mul N) (by positivity)
  rw [hder.deriv]
  field_simp
  ring

/-- For positive U, k, tz and ta with ln(ta/tz) ≠ 0, the expression N_max = k/(U·[ln(ta/tz)]²) for the doping ceiling has the logarithmic slope ta·d(ln N_max)/d(ta) = −2/ln(ta/tz) with respect to the retention target ta. -/
theorem log_slope_of_doping_ceiling_wrt_retention_target (U k tz ta : ℝ) (hU : 0 < U) (hk : 0 < k) (htz : 0 < tz) (hta : 0 < ta)
    (hne : U * (log (ta / tz)) ^ 2 ≠ 0) (hne1 : log (ta / tz) ≠ 0) :
    ta * deriv (fun ta ↦ log (k / (U * (log (ta / tz)) ^ 2))) ta = (-2) / log (ta / tz) := by
  have hder : HasDerivAt (fun ta ↦ log (k / (U * (log (ta / tz)) ^ 2))) _ ta :=
    ((hasDerivAt_const _ k).fun_div (((((hasDerivAt_id' _).div_const tz).log (by positivity)).fun_pow 2).const_mul U) hne).log (by positivity)
  rw [hder.deriv]
  field_simp
  ring

end BandToBandTunnellingAndThe
